import Mathlib

/-!
# On-top pair density of a two-configuration lithium doublet

A lithium doublet is modelled with three real orthonormal orbitals: core a, valence v and correlating b. The configurations a²v and b²v are mixed with coefficients cos t and −sin t, where t is the mixing angle. A, B and V are the values of a, b and v at one point.

The following expressions for the densities at that point are taken as premises. The spin-down density is n↓ = rhoG = cos²t·A² + sin²t·B², and the spin-up density is n↑ = rhoG + V². The total density is n = nG = 2·rhoG + V², and the spin magnetisation is m = n↑ − n↓ = V². The on-top pair density is Π = PG = (cos t·A² − sin t·B²)² + rhoG·V².

Pair-density functional theory defines effective spin densities as the roots of x² − nx + Π = 0, with discriminant n² − 4Π. The on-top ratio is R = 4Π/n².
-/

open Real

namespace OnTopPairDensityOfA

/-- At mixing angle zero, where the state is a single determinant, the on-top pair density equals the product of the spin-up density A² + V² and the spin-down density A². -/
theorem on_top_density_eq_spin_density_product_at_zero_mixing (A B V : ℝ) :
    (cos 0 * A ^ 2 - sin 0 * B ^ 2) ^ 2 + ((cos 0) ^ 2 * A ^ 2 + (sin 0) ^ 2 * B ^ 2) * V ^ 2 = (A ^ 2 + V ^ 2) * A ^ 2 := by
  simp
  ring

/-- For a positive mixing angle, the discriminant n² − 4Π equals m² − 4(Π − n↑n↓), where m² = V⁴. -/
theorem discriminant_eq_magnetisation_sq_sub_four_on_top_excess (A B V t rhoG PG nG : ℝ) (ht : 0 < t)
    (erhoG : rhoG = (cos t) ^ 2 * A ^ 2 + (sin t) ^ 2 * B ^ 2)
    (ePG : PG = (cos t * A ^ 2 - sin t * B ^ 2) ^ 2 + rhoG * V ^ 2)
    (enG : nG = 2 * rhoG + V ^ 2) :
    nG ^ 2 - 4 * PG = V ^ 4 - 4 * (PG - (rhoG + V ^ 2) * rhoG) := by
  subst enG ePG erhoG
  ring

/-- For the orbital values A = 1, B = 0 and V = 0, and a positive mixing angle t with cos t ≠ 0, the on-top ratio R = 4Π/n² equals 1/cos²t. -/
theorem on_top_ratio_eq_inv_cos_sq_at_unit_core_only_point (t : ℝ) (ht : 0 < t)
    (hne : (2 * ((cos t) ^ 2 * 1 ^ 2 + (sin t) ^ 2 * 0 ^ 2) + 0 ^ 2) ^ 2 ≠ 0)
    (hne1 : (cos t) ^ 2 ≠ 0) :
    4 * ((cos t * 1 ^ 2 - sin t * 0 ^ 2) ^ 2 + ((cos t) ^ 2 * 1 ^ 2 + (sin t) ^ 2 * 0 ^ 2) * 0 ^ 2) / (2 * ((cos t) ^ 2 * 1 ^ 2 + (sin t) ^ 2 * 0 ^ 2) + 0 ^ 2) ^ 2 = 1 / (cos t) ^ 2 := by
  grind

end OnTopPairDensityOfA
